import Mathlib

/-!
# Clearing times of a film with uneven thickness and removal rate

A film covers a surface divided into patches. Removal starts everywhere at the same time, each patch loses thickness at a constant rate until it is clear, and nothing is redeposited. The clearing time of a patch is therefore its thickness divided by its rate. Thicknesses lie between h₀(1 − d) and h₀(1 + d), and rates between R₀(1 − ep) and R₀(1 + ep), where h₀ and R₀ are the mid-band values. Thus d and ep are the relative half-ranges of thickness and rate, both below 1. The ratio of the last to the first clearing time is at most ρ = (1 + d)(1 + ep)/((1 − d)(1 − ep)). Where thickness and rate follow one common profile, x is the profile value, between −1 and 1, with thickness h₀(1 + d·x) and rate R₀(1 + ep·x).
-/

open Real

namespace ClearingTimesOfAFilmWith

/-- When thickness and rate follow one profile, the clearing time in units of h₀/R₀ has the derivative (d − ep)/(1 + ep·x)² with respect to the profile value x, here for positive x. -/
theorem deriv_clearing_time_common_profile (x d ep : ℝ) (hx : 0 < x) (hd : 0 < d) (hep : 0 < ep) :
    deriv (fun x ↦ (1 + d * x) / (1 + ep * x)) x = (d - ep) / (1 + ep * x) ^ 2 := by
  have hder : HasDerivAt (fun x ↦ (1 + d * x) / (1 + ep * x)) _ x :=
    (((hasDerivAt_id' _).const_mul d).const_add 1).fun_div (((hasDerivAt_id' _).const_mul ep).const_add 1) (by positivity)
  rw [hder.deriv]
  ring

/-- The bound ρ on the ratio of last to first clearing time, minus its linear form 1 + 2(d + ep), equals 2(d + ep)(d + ep − d·ep)/((1 − d)(1 − ep)). -/
theorem clearing_ratio_bound_sub_linear_form (d ep : ℝ) (hd : 0 < d) (hep : 0 < ep) (hne : (1 - d) * (1 - ep) ≠ 0) :
    (1 + d) * (1 + ep) / ((1 - d) * (1 - ep)) - 1 - 2 * (d + ep) = 2 * (d + ep) * (d + ep - d * ep) / ((1 - d) * (1 - ep)) := by
  grind

/-- The difference between the upper and lower limits of the clearing time, in units of h₀/R₀, is 2(d + ep)/(1 − ep²). -/
theorem clearing_time_band_width (d ep : ℝ) (hd : 0 < d) (hep : 0 < ep) (hne : 1 - ep ≠ 0) (hne1 : 1 - ep ^ 2 ≠ 0) :
    (1 + d) / (1 - ep) - (1 - d) / (1 + ep) = 2 * (d + ep) / (1 - ep ^ 2) := by
  field_simp
  ring

end ClearingTimesOfAFilmWith
